import Mathlib

/-!
# Linear cooling of hot electrons and warming of the lattice in a thin metal film

An ultrashort laser pulse heats the electrons of a thin silver film, which then cool by passing heat to the lattice. The electrons have one temperature and the lattice another, both uniform across the film, and no heat leaves the film. The electron heat capacity per volume is g times the electron temperature, and the lattice heat capacity per volume is the constant q. The power per volume passed to the lattice is k times the difference between the electron and lattice temperatures. The time after the end of the pulse is t, m is the electron temperature at the end of the pulse, a is the lattice temperature at that moment, and x is the electron temperature during cooling.
-/

open Real

namespace LinearCoolingOfHotElectronsAnd

/-- The linear law m − k t/g for the electron temperature satisfies the electron energy balance in which the lattice temperature is neglected, so that the power lost per volume is k times the electron temperature. -/
theorem linear_cooling_satisfies_balance_without_lattice_temperature (t g k m : ℝ) (ht : 0 < t) (hg : 0 < g) (hk : 0 < k) (hm : 0 < m) :
    g * (m - k * t / g) * deriv (fun t ↦ m - k * t / g) t = (-k) * (m - k * t / g) := by
  have hder : HasDerivAt (fun t ↦ m - k * t / g) _ t :=
    (((hasDerivAt_id' _).const_mul k).div_const g).const_sub m
  rw [hder.deriv]
  field_simp

/-- The derivative of the lattice temperature a + g(m² − x²)/(2q) with respect to the electron temperature x is −g x/q, which is minus the ratio of the electron heat capacity to the lattice heat capacity. -/
theorem deriv_lattice_temperature_wrt_electron_temperature (x g m q a : ℝ) (hx : 0 < x) (hg : 0 < g) (hm : 0 < m) (hq : 0 < q) (ha : 0 < a) :
    deriv (fun x ↦ a + g * (m ^ 2 - x ^ 2) / (2 * q)) x = (-g) * x / q := by
  have hder : HasDerivAt (fun x ↦ a + g * (m ^ 2 - x ^ 2) / (2 * q)) _ x :=
    (((((hasDerivAt_id' _).fun_pow 2).const_sub (m ^ 2)).const_mul g).div_const (2 * q)).const_add a
  rw [hder.deriv]
  ring

end LinearCoolingOfHotElectronsAnd
